import Mathlib

/-!
# Tension of a flat domain wall in mean-field Ginzburg-Landau theory

A real order parameter φ has the free-energy density f(φ) + (c/2)(∇φ)², with f(φ) = (r/2)φ² + (u/4)φ⁴, u > 0, c > 0 and no external field. Below the critical temperature Tc, r = a(T − Tc) is negative, with a, u and c independent of the temperature T. In mean-field theory, a flat wall between the minima ±φ₀ of f has the tension σ = ∫√(2cΔf) dφ, taken from −φ₀ to φ₀, where Δf = f(φ) − f(φ₀).

In the theorems, rr is |r| = −r, proportional to Tc − T; uu is u; cc is c; p is φ; p0 is φ₀ = √(|r|/u); df is the excess density Δf = u(φ₀² − φ²)²/4; and sig is the tension σ = (2√2/3)√(c|r|³)/u. These expressions for p0, df and sig are taken as hypotheses.
-/

open Real

namespace TensionOfAFlatDomainWall

/-- The square of √(cu/2)·(φ₀² − φ²), the integrand of the wall tension, equals 2cΔf. -/
theorem tension_integrand_sq_eq_two_c_mul_excess_density (rr uu cc p p0 df : ℝ) (hrr : 0 < rr) (huu : 0 < uu) (hcc : 0 < cc)
    (ep0 : p0 = √(rr / uu)) (edf : df = uu * (p0 ^ 2 - p ^ 2) ^ 2 / 4) :
    (√(cc * uu / 2) * (p0 ^ 2 - p ^ 2)) ^ 2 = 2 * cc * df := by
  subst edf ep0
  field_simp
  rw [Real.sq_sqrt (by positivity)]
  ring

/-- At fixed u and c, the wall tension σ = (2√2/3)√(c|r|³)/u has the logarithmic derivative (|r|/σ)·dσ/d|r| = 3/2. -/
theorem tension_log_derivative_eq_three_halves (rr uu cc sig : ℝ) (hrr : 0 < rr) (huu : 0 < uu) (hcc : 0 < cc)
    (esig : sig = 2 * √2 / 3 * √(cc * rr ^ 3) / uu) :
    rr * deriv (fun rr ↦ 2 * √2 / 3 * √(cc * rr ^ 3) / uu) rr / sig = 3 / 2 := by
  subst esig
  have hder : HasDerivAt (fun rr ↦ 2 * √2 / 3 * √(cc * rr ^ 3) / uu) _ rr :=
    (((((hasDerivAt_id' _).fun_pow 3).const_mul cc).sqrt (by positivity)).const_mul (2 * √2 / 3)).div_const uu
  rw [hder.deriv]
  field_simp
  rw [Real.sq_sqrt (by positivity)]
  ring

end TensionOfAFlatDomainWall
